import Mathlib

/-!
# The O₂ energy correction in oxide formation enthalpies and vacancy energies

The computed energy EO2 of O₂ is too low by dl; other energies stay as computed. An oxide with x metal and y oxygen atoms per formula unit has energy Eox and formation enthalpy Hf; EM is the metal's energy per atom. The oxygen chemical potential ranges from lower (metal-rich) to half the O₂ energy (O-rich), with width W; muf lies a fraction fr of the way up, and D is the potential minus half the O₂ energy. EfM and EfO are metal and oxygen vacancy formation energies (EfMf at muf), AM and AO their parts without chemical potential, at fixed Fermi level. A1 and A2 are one vacancy's formation energies in charge states q1 and q2 at zero Fermi level; lev is their transition level. For oxide k, yk counts oxygen atoms and Dk is calculated minus experimental enthalpy; b is the trial slope, bstar its least-squares value.
-/

open Real

namespace TheOEnergyCorrectionInOxide

/-- The uncorrected formation enthalpy of the oxide lies above the corrected one by y·dl/2. -/
theorem uncorrected_formation_enthalpy_excess (x y dl Eox EM EO2 Hf : ℝ) (hx : 0 < x) (hy : 0 < y) (hdl : 0 < dl) (hEox : 0 < Eox)
    (hEM : 0 < EM) (hEO2 : 0 < EO2) (eHf : Hf = Eox - x * EM - y * EO2 / 2) :
    Hf - (Eox - x * EM - y * (EO2 + dl) / 2) = y * dl / 2 := by
  subst eHf
  ring

/-- For three oxides fitted by a line through the origin, the derivative of the sum of squared residuals with respect to the slope b is 2(y1² + y2² + y3²)(b − bstar). -/
theorem deriv_sum_of_squared_enthalpy_deviations (b D1 D2 D3 y1 y2 y3 bstar : ℝ) (hy1 : 0 < y1) (hy2 : 0 < y2) (hy3 : 0 < y3)
    (ebstar : bstar = (y1 * D1 + y2 * D2 + y3 * D3) / (y1 ^ 2 + y2 ^ 2 + y3 ^ 2)) :
    deriv (fun b ↦ (D1 - b * y1) ^ 2 + (D2 - b * y2) ^ 2 + (D3 - b * y3) ^ 2) b = 2 * (y1 ^ 2 + y2 ^ 2 + y3 ^ 2) * (b - bstar) := by
  subst ebstar
  have hder : HasDerivAt (fun b ↦ (D1 - b * y1) ^ 2 + (D2 - b * y2) ^ 2 + (D3 - b * y3) ^ 2) _ b :=
    (((((hasDerivAt_id' _).mul_const y1).const_sub D1).fun_pow 2).fun_add ((((hasDerivAt_id' _).mul_const y2).const_sub D2).fun_pow 2)).fun_add ((((hasDerivAt_id' _).mul_const y3).const_sub D3).fun_pow 2)
  rw [hder.deriv]
  field_simp
  ring

/-- The width of the oxygen chemical potential window between metal and O₂ is minus the formation enthalpy per oxygen atom. -/
theorem oxygen_window_width_eq_neg_enthalpy_per_oxygen (x y Eox EM EO2 Hf lower W : ℝ) (hx : 0 < x) (hy : 0 < y) (hEox : 0 < Eox) (hEM : 0 < EM)
    (hEO2 : 0 < EO2) (eHf : Hf = Eox - x * EM - y * EO2 / 2)
    (elower : lower = (Eox - x * EM) / y) (eW : W = EO2 / 2 - lower) :
    W = (-Hf) / y := by
  subst eW elower eHf
  field_simp
  ring

/-- Raising the O₂ energy by dl widens the oxygen chemical potential window by dl/2. -/
theorem oxygen_window_widens_by_half_correction (x y dl Eox EM EO2 lower W : ℝ) (hx : 0 < x) (hy : 0 < y) (hdl : 0 < dl) (hEox : 0 < Eox)
    (hEM : 0 < EM) (hEO2 : 0 < EO2) (elower : lower = (Eox - x * EM) / y)
    (eW : W = EO2 / 2 - lower) :
    (EO2 + dl) / 2 - (Eox - x * EM) / y - W = dl / 2 := by
  subst eW elower
  ring

/-- At fixed D, raising the O₂ energy by dl raises the formation energy of the oxygen vacancy by dl/2. -/
theorem oxygen_vacancy_shift_at_fixed_relative_potential (dl EO2 AO D EfO : ℝ) (hdl : 0 < dl) (hEO2 : 0 < EO2) (eEfO : EfO = AO + EO2 / 2 + D) :
    AO + (EO2 + dl) / 2 + D - EfO = dl / 2 := by
  subst eEfO
  ring

/-- At fixed D, with the metal potential set by equilibrium with the oxide, raising the O₂ energy by dl lowers the formation energy of the metal vacancy by y·dl/(2x). -/
theorem metal_vacancy_shift_at_fixed_relative_potential (x y dl Eox EO2 AM D EfM : ℝ) (hx : 0 < x) (hy : 0 < y) (hdl : 0 < dl) (hEox : 0 < Eox)
    (hEO2 : 0 < EO2) (eEfM : EfM = AM + (Eox - y * (EO2 / 2 + D)) / x) :
    AM + (Eox - y * ((EO2 + dl) / 2 + D)) / x - EfM = (-y) * dl / (2 * x) := by
  subst eEfM
  ring

/-- At the metal-rich limit, where D = Hf/y, the formation energy of the metal vacancy is AM + EM, with no O₂ energy in it. -/
theorem metal_vacancy_energy_at_metal_rich_limit (x y Eox EM EO2 AM Hf : ℝ) (hx : 0 < x) (hy : 0 < y) (hEox : 0 < Eox) (hEM : 0 < EM)
    (hEO2 : 0 < EO2) (eHf : Hf = Eox - x * EM - y * EO2 / 2) :
    AM + (Eox - y * (EO2 / 2 + Hf / y)) / x = AM + EM := by
  subst eHf
  field_simp
  ring

/-- At the metal-rich limit, where D = Hf/y, the formation energy of the oxygen vacancy is AO plus the lower end of the oxygen chemical potential window. -/
theorem oxygen_vacancy_energy_at_metal_rich_limit (x y Eox EM EO2 AO Hf lower : ℝ) (hx : 0 < x) (hy : 0 < y) (hEox : 0 < Eox)
    (hEM : 0 < EM) (hEO2 : 0 < EO2) (eHf : Hf = Eox - x * EM - y * EO2 / 2)
    (elower : lower = (Eox - x * EM) / y) :
    AO + EO2 / 2 + Hf / y = AO + lower := by
  subst elower eHf
  field_simp
  ring

/-- At a fixed fraction fr of the way from the metal-rich to the O-rich end, raising the O₂ energy by dl raises the oxygen chemical potential by fr·dl/2. -/
theorem oxygen_potential_shift_at_fixed_window_fraction (x y dl Eox EM EO2 fr lower W muf : ℝ) (hx : 0 < x) (hy : 0 < y) (hdl : 0 < dl)
    (hEox : 0 < Eox) (hEM : 0 < EM) (hEO2 : 0 < EO2) (hfr : 0 < fr)
    (elower : lower = (Eox - x * EM) / y) (eW : W = EO2 / 2 - lower)
    (emuf : muf = lower + fr * W) :
    (Eox - x * EM) / y + fr * ((EO2 + dl) / 2 - (Eox - x * EM) / y) - muf = fr * dl / 2 := by
  subst emuf eW elower
  ring

/-- At a fixed fraction fr of the way from the metal-rich to the O-rich end, raising the O₂ energy by dl lowers the formation energy of the metal vacancy by fr·y·dl/(2x). -/
theorem metal_vacancy_shift_at_fixed_window_fraction (x y dl Eox EM EO2 AM fr lower W muf EfMf : ℝ) (hx : 0 < x) (hy : 0 < y) (hdl : 0 < dl)
    (hEox : 0 < Eox) (hEM : 0 < EM) (hEO2 : 0 < EO2) (hfr : 0 < fr)
    (elower : lower = (Eox - x * EM) / y) (eW : W = EO2 / 2 - lower)
    (emuf : muf = lower + fr * W) (eEfMf : EfMf = AM + (Eox - y * muf) / x) :
    AM + (Eox - y * ((Eox - x * EM) / y + fr * ((EO2 + dl) / 2 - (Eox - x * EM) / y))) / x - EfMf = (-fr) * y * dl / (2 * x) := by
  subst eEfMf emuf eW elower
  ring

/-- When the formation energies of two different positive charge states are both lowered by dl, they are still equal at the Fermi level (A1 − A2)/(q2 − q1). -/
theorem charge_states_still_cross_after_common_shift (dl A1 A2 q1 q2 lev : ℝ) (hdl : 0 < dl) (hq1 : 0 < q1) (hq2 : 0 < q2) (hne : q2 - q1 ≠ 0)
    (elev : lev = (A1 - A2) / (q2 - q1)) :
    A1 - dl + q1 * lev = A2 - dl + q2 * lev := by
  subst elev
  field_simp
  ring

/-- At fixed D, raising the O₂ energy by dl leaves the summed formation energy of x metal vacancies and y oxygen vacancies unchanged. -/
theorem stoichiometric_vacancy_sum_unchanged (x y dl Eox EO2 AM AO D EfM EfO : ℝ) (hx : 0 < x) (hy : 0 < y) (hdl : 0 < dl)
    (hEox : 0 < Eox) (hEO2 : 0 < EO2) (eEfM : EfM = AM + (Eox - y * (EO2 / 2 + D)) / x)
    (eEfO : EfO = AO + EO2 / 2 + D) :
    x * (AM + (Eox - y * ((EO2 + dl) / 2 + D)) / x) + y * (AO + (EO2 + dl) / 2 + D) = x * EfM + y * EfO := by
  subst eEfO eEfM
  field_simp
  ring

end TheOEnergyCorrectionInOxide
